import Mathlib

/-!
# Backswitching of a ferroelectric gate in its own depolarisation field: two calculus steps

A ferroelectric layer in series with an insulator, between short-circuited electrodes and without free charge in the layers, carries a depolarisation field E opposing and proportional to its uniform polarisation p > 0. The polarisation is assumed to relax at first order with Merz's time constant ts·exp(Eₐ/|E|), so dp/dt = −(p/ts)·exp(−a/p). Here t is time, ts > 0 is the time prefactor of switching, and a > 0 is the activation field Eₐ divided by the depolarisation field magnitude per unit polarisation. Thus a/p = Eₐ/|E|; this ratio is called x in the second theorem. Separating variables gives (eˣ/x) dx = dt/ts, and eˣ/x is also the function with which the integral of the left side is compared at late times. The derivatives in the theorems are taken with respect to p and x, respectively.
-/

open Real

namespace BackswitchingOfAFerroelectricGateIn

/-- For positive p, a and ts, the derivative of the field ratio a/p with respect to p, multiplied by the backswitching rate −(p/ts)·exp(−a/p), equals ((a/p)/ts)·exp(−a/p). -/
theorem field_ratio_derivative_times_backswitching_rate (p a ts : ℝ) (hp : 0 < p) (ha : 0 < a) (hts : 0 < ts) :
    deriv (fun p ↦ a / p) p * ((-(p / ts)) * exp ((-a) / p)) = a / p / ts * exp ((-a) / p) := by
  have hder : HasDerivAt (fun p ↦ a / p) _ p :=
    (hasDerivAt_const _ a).fun_div (hasDerivAt_id' _) (by positivity)
  rw [hder.deriv]
  field_simp
  ring

/-- For a positive field ratio x, the derivative of eˣ/x with respect to x is (eˣ/x)(1 − 1/x). -/
theorem derivative_of_exp_div_field_ratio (x : ℝ) (hx : 0 < x) :
    deriv (fun x ↦ exp x / x) x = exp x / x * (1 - 1 / x) := by
  have hder : HasDerivAt (fun x ↦ exp x / x) _ x :=
    (hasDerivAt_id' _).exp.fun_div (hasDerivAt_id' _) (by positivity)
  rw [hder.deriv]
  field_simp

end BackswitchingOfAFerroelectricGateIn
